import Mathlib

/-!
# Coupled LO-phonon–plasmon modes in a polar semiconductor

A polar semiconductor contains free electrons that couple to its longitudinal optical phonons. The long-wavelength limit is taken, damping is absent, the bound electrons contribute a constant relative permittivity ε∞, and all fields and displacements are parallel to the wave vector, which lies along a principal axis. The angular frequency of the field is w, and wt is that of the transverse optical phonon. The plasma frequency of the free electrons, screened by ε∞, is wq. The lattice coupling sl is the square of the longitudinal optical phonon frequency without free electrons, minus wt². The dielectric function divided by ε∞ is 1 + sl/(wt² − w²) − wq²/w², and the longitudinal modes are its zeros. The mode polynomial, called quartic, is w⁴ − (wt² + sl + wq²)w² + wq²wt².
-/

open Real

namespace CoupledLoPhononPlasmonModesIn

/-- Away from zero frequency and the transverse phonon frequency, the dielectric function divided by ε∞, multiplied by w²(wt² − w²), equals minus the mode polynomial. -/
theorem dielectric_function_cleared_eq_neg_mode_polynomial (wt sl wq w quartic : ℝ) (hwt : 0 < wt) (hsl : 0 < sl) (hwq : 0 < wq) (hw : 0 < w)
    (hne : wt ^ 2 - w ^ 2 ≠ 0)
    (equartic : quartic = w ^ 4 - (wt ^ 2 + sl + wq ^ 2) * w ^ 2 + wq ^ 2 * wt ^ 2) :
    (1 + sl / (wt ^ 2 - w ^ 2) - wq ^ 2 / w ^ 2) * w ^ 2 * (wt ^ 2 - w ^ 2) = -quartic := by
  subst equartic
  field_simp
  ring

/-- At the transverse phonon frequency, w = wt, the mode polynomial has the value −wt²·sl, whatever the plasma frequency. -/
theorem mode_polynomial_at_transverse_phonon_frequency (wt sl wq : ℝ) (hwt : 0 < wt) (hsl : 0 < sl) (hwq : 0 < wq) :
    wt ^ 4 - (wt ^ 2 + sl + wq ^ 2) * wt ^ 2 + wq ^ 2 * wt ^ 2 = (-wt ^ 2) * sl := by
  ring

end CoupledLoPhononPlasmonModesIn
